import Mathlib

/-!
# Heat source on a thinned die with a bond of finite conductance

A small heat source sits on the otherwise insulated top face of a laterally unbounded die of thickness tt and constant conductivity k. Conduction is steady. A bond of conductance h per unit area joins the base to an isothermal sink; L = k/h, b = L/tt, and z is the depth below the top face. At lateral wavenumber lam, the Hankel-transformed temperature rise is proportional to f(z) = sinh(lam·(tt−z)) + lam·L·cosh(lam·(tt−z)). Further, u = lam·tt, and w stands for u·tanh(u) (any positive number in the theorems). The bond raises the source's thermal resistance by D/(2πk·tt), where D = b·∫ u·sech²(u)/(1+b·w) du over u > 0. For an isothermal base, a point source has image pairs of order y at z = ±2·y·tt; s is the lateral distance from the source on the top face.
-/

open Real

namespace HeatSourceOnAThinnedDie

/-- The temperature profile f satisfies the boundary condition of the bond, f = −L·df/dz, at the base z = tt. -/
theorem profile_satisfies_bond_condition (lam L tt : ℝ) (hlam : 0 < lam) (hL : 0 < L) (htt : 0 < tt) :
    sinh (lam * (tt - tt)) + lam * L * cosh (lam * (tt - tt)) = (-L) * deriv (fun z ↦ sinh (lam * (tt - z)) + lam * L * cosh (lam * (tt - z))) tt := by
  have hder : HasDerivAt (fun z ↦ sinh (lam * (tt - z)) + lam * L * cosh (lam * (tt - z))) _ tt :=
    (((hasDerivAt_id' _).const_sub tt).const_mul lam).sinh.fun_add ((((hasDerivAt_id' _).const_sub tt).const_mul lam).cosh.const_mul (lam * L))
  rw [hder.deriv]
  simp
  ring

/-- At the top face z = 0, the negative slope −df/dz of the temperature profile equals lam·(cosh(lam·tt) + lam·L·sinh(lam·tt)). -/
theorem profile_slope_at_top_face (lam L tt : ℝ) (hlam : 0 < lam) (hL : 0 < L) (htt : 0 < tt) :
    -deriv (fun z ↦ sinh (lam * (tt - z)) + lam * L * cosh (lam * (tt - z))) 0 = lam * (cosh (lam * tt) + lam * L * sinh (lam * tt)) := by
  have hder : HasDerivAt (fun z ↦ sinh (lam * (tt - z)) + lam * L * cosh (lam * (tt - z))) _ 0 :=
    (((hasDerivAt_id' _).const_sub tt).const_mul lam).sinh.fun_add ((((hasDerivAt_id' _).const_sub tt).const_mul lam).cosh.const_mul (lam * L))
  rw [hder.deriv]
  ring

/-- The factor (sinh u + b·u·cosh u)/(cosh u + b·u·sinh u), which carries the effect of the base on the top-face temperature, equals (tanh u + b·u)/(1 + b·u·tanh u). -/
theorem base_factor_in_tanh_form (u b : ℝ) (hu : 0 < u) (hb : 0 < b) :
    (sinh u + b * u * cosh u) / (cosh u + b * u * sinh u) = (tanh u + b * u) / (1 + b * u * tanh u) := by
  rw [Real.tanh_eq_sinh_div_cosh]
  field_simp

/-- The factor 1/(1 + b·w) in the integrand of D equals its first-order expansion about w = 1, namely 1/(1 + b) − b·(w − 1)/(1 + b)², plus the remainder b²·(w − 1)²/((1 + b)²·(1 + b·w)). -/
theorem bond_factor_expansion_with_exact_remainder (b w : ℝ) (hb : 0 < b) (hw : 0 < w) :
    1 / (1 + b * w) = 1 / (1 + b) - b * (w - 1) / (1 + b) ^ 2 + b ^ 2 * (w - 1) ^ 2 / ((1 + b) ^ 2 * (1 + b * w)) := by
  field_simp
  ring

/-- At fixed w, the weight b²/(1 + b·w), which multiplies u·sech²(u) in the integrand of b·D, has the derivative b·(2 + b·w)/(1 + b·w)² with respect to b. -/
theorem bond_weight_derivative_in_bond_ratio (b w : ℝ) (hb : 0 < b) (hw : 0 < w) :
    deriv (fun b ↦ b ^ 2 / (1 + b * w)) b = b * (2 + b * w) / (1 + b * w) ^ 2 := by
  have hder : HasDerivAt (fun b ↦ b ^ 2 / (1 + b * w)) _ b :=
    ((hasDerivAt_id' _).fun_pow 2).fun_div (((hasDerivAt_id' _).mul_const w).const_add 1) (by positivity)
  rw [hder.deriv]
  ring

/-- The term 2/√(s² + (2·y·tt)²) of an image pair in the top-face temperature, taken without its alternating sign, has the derivative −8·y²·tt/(s² + 4·y²·tt²)^(3/2) with respect to the die thickness tt. -/
theorem image_pair_derivative_in_thickness (y tt s : ℝ) (hy : 0 < y) (htt : 0 < tt) (hs : 0 < s) :
    deriv (fun tt ↦ 2 / √(s ^ 2 + (2 * y * tt) ^ 2)) tt = (-8) * y ^ 2 * tt / (√(s ^ 2 + 4 * y ^ 2 * tt ^ 2)) ^ 3 := by
  have hder : HasDerivAt (fun tt ↦ 2 / √(s ^ 2 + (2 * y * tt) ^ 2)) _ tt :=
    (hasDerivAt_const _ 2).fun_div (((((hasDerivAt_id' _).const_mul (2 * y)).fun_pow 2).const_add (s ^ 2)).sqrt (by positivity)) (by positivity)
  rw [hder.deriv]
  ring

end HeatSourceOnAThinnedDie
